import Mathlib

/-!
# Wavevector count and a scalar-product bound for the zone of the 220 planes

The twelve 220 Bragg planes of an fcc lattice enclose a zone around the origin. With wavevectors κ in units of 2π/a, where a is the edge of the cubic cell, the zone is given by |κᵢ| + |κⱼ| ≤ 2 for every pair i ≠ j, and its volume is 16. The crystal has ncell primitive cells, each of volume a³/4. Under periodic boundary conditions and for a large crystal, the number of allowed wavevectors in a region is the crystal volume over (2π)³ times the volume of the region in wavevector space.

The 220 vectors generate a lattice of points 2𝐧. The symbols n1, n2 and n3 are the magnitudes of the components of 𝐧, all taken as nonzero. For a point of the zone whose largest component in magnitude is κ₁, with |κ₁| > 1, t is |κ₁| − 1. The other two components are then at most 1 − t in magnitude.
-/

open Real

namespace WavevectorCountAndAScalarProduct

/-- For a crystal of ncell primitive cells, the number of allowed wavevectors in a zone of volume 16 (2π/a)³, calculated as crystal volume over (2π)³ times zone volume, is 4 ncell. -/
theorem wavevector_count_eq_four_mul_ncell (a ncell : ℝ) (ha : 0 < a) (hncell : 0 < ncell) :
    ncell * a ^ 3 / 4 / (2 * π) ^ 3 * (2 * π / a) ^ 3 * 16 = 4 * ncell := by
  field_simp
  ring

/-- The upper bound (1 + t) n1 + (1 − t)(n2 + n3) on the scalar product κ·𝐧 equals the sum of n1 + n2 + n3 with weight 1 − t and 2 n1 with weight t. -/
theorem scalar_product_bound_eq_weighted_sum (t n1 n2 n3 : ℝ) (ht : 0 < t) (hn1 : 0 < n1) (hn2 : 0 < n2) (hn3 : 0 < n3) :
    (1 + t) * n1 + (1 - t) * (n2 + n3) = (1 - t) * (n1 + n2 + n3) + t * 2 * n1 := by
  ring

end WavevectorCountAndAScalarProduct
